import Mathlib

/-!
# Dielectric fluid: field energy, linear permittivity law and a sphere in a uniform field

A linear, isotropic dielectric fluid at rest and at uniform temperature carries an electrostatic field. SI units are used. ep is the relative permittivity of the fluid, e0 the vacuum permittivity and Dn the magnitude of the electric displacement, so that the field strength is Dn/(e0·ep). In the linear permittivity law 1 + cc·v, v is the mass density and cc the constant ratio of the relative permittivity minus one to the mass density.

The sphere is an uncharged drop of radius Rs with uniform permittivity, surrounded by vacuum, in a uniform applied field of strength Es. r is the distance from its centre. The potentials inside and outside are written without their common factor cos θ, where θ is the angle from the direction of the applied field. The field inside has the strength 3·Es/(ep + 2).
-/

open Real

namespace DielectricFluidFieldEnergyLinearPermittivity

/-- At fixed electric displacement, the derivative of the field energy density D²/(2ε₀ε) with respect to the relative permittivity ε is −ε₀E²/2, where E = D/(ε₀ε). -/
theorem deriv_field_energy_density_wrt_permittivity (ep e0 Dn : ℝ) (hep : 0 < ep) (he0 : 0 < e0) (hDn : 0 < Dn) :
    deriv (fun ep ↦ Dn ^ 2 / (2 * e0 * ep)) ep = (-e0) * (Dn / (e0 * ep)) ^ 2 / 2 := by
  have hder : HasDerivAt (fun ep ↦ Dn ^ 2 / (2 * e0 * ep)) _ ep :=
    (hasDerivAt_const _ (Dn ^ 2)).fun_div ((hasDerivAt_id' _).const_mul (2 * e0)) (by positivity)
  rw [hder.deriv]
  ring

/-- If the relative permittivity is 1 plus a constant times the mass density, then the density times the derivative of the permittivity with respect to density equals the permittivity minus one. -/
theorem density_mul_deriv_linear_permittivity (v cc : ℝ) (hv : 0 < v) (hcc : 0 < cc) :
    v * deriv (fun v ↦ 1 + cc * v) v = 1 + cc * v - 1 := by
  have hder : HasDerivAt (fun v ↦ 1 + cc * v) _ v :=
    ((hasDerivAt_id' _).const_mul cc).const_add 1
  rw [hder.deriv]
  ring

/-- For the given potentials of a dielectric sphere in a uniform applied field, the relative permittivity times the radial derivative of the inner potential equals the radial derivative of the outer potential at the surface. The normal component of the electric displacement is therefore continuous there. -/
theorem normal_displacement_continuous_at_sphere_surface (ep Rs Es : ℝ) (hep : 0 < ep) (hRs : 0 < Rs) (hEs : 0 < Es) :
    ep * deriv (fun r ↦ (-(3 * Es / (ep + 2))) * r) Rs = deriv (fun r ↦ (-Es) * r + (Es - 3 * Es / (ep + 2)) * Rs ^ 3 / r ^ 2) Rs := by
  have hder1 : HasDerivAt (fun r ↦ (-(3 * Es / (ep + 2))) * r) _ Rs :=
    (hasDerivAt_id' _).const_mul (-(3 * Es / (ep + 2)))
  have hder2 : HasDerivAt (fun r ↦ (-Es) * r + (Es - 3 * Es / (ep + 2)) * Rs ^ 3 / r ^ 2) _ Rs :=
    ((hasDerivAt_id' _).const_mul (-Es)).fun_add ((hasDerivAt_const _ ((Es - 3 * Es / (ep + 2)) * Rs ^ 3)).fun_div ((hasDerivAt_id' _).fun_pow 2) (by positivity))
  rw [hder1.deriv, hder2.deriv]
  field_simp
  ring

end DielectricFluidFieldEnergyLinearPermittivity
